import Mathlib

/-!
# Two steps towards the modified Debye–Hückel equation for the decay parameter

A 1:1 salt is modelled as charged hard spheres of diameter a in a uniform dielectric. In the modified Debye–Hückel treatment, each ion responds to a potential and acts at a distance with the same effective charge, Z times its bare charge. The mean potential around an ion has decay parameter κ, with κ² = Zκ_D², where κ_D is the Debye parameter.

The variable s = r/a is the distance from the ion's centre in diameters, so contact is at s = 1, and x = κa > 0. With the Boltzmann factor linearised, the potential outside contact is proportional to exp(−x(s − 1))/s, and Z takes the value Z0 = exp(x)/(1 + x). Then (κ_D a)² = x²/Z0. These relations are taken as given. Fx denotes F(x) = x²(1 + x)exp(−x).
-/

open Real

namespace TwoStepsTowardsTheModifiedDebye

/-- For x > 0, the linearised potential profile exp(−x(s − 1))/s has derivative −(1 + x) with respect to s at contact, s = 1. -/
theorem linearised_potential_profile_slope_at_contact (x : ℝ) (hx : 0 < x) :
    deriv (fun s ↦ exp ((-x) * (s - 1)) / s) 1 = -(1 + x) := by
  have hder : HasDerivAt (fun s ↦ exp ((-x) * (s - 1)) / s) _ 1 :=
    (((hasDerivAt_id' _).sub_const 1).const_mul (-x)).exp.fun_div (hasDerivAt_id' _) (by positivity)
  rw [hder.deriv]
  simp
  ring

/-- For x > 0 and the effective-to-bare charge ratio Z0 = exp(x)/(1 + x), the quotient x²/Z0, which is (κ_D a)² in the linearised theory, equals Fx = x²(1 + x)exp(−x). -/
theorem squared_scaled_decay_parameter_over_effective_charge_ratio (x Fx Z0 : ℝ) (hx : 0 < x) (eFx : Fx = x ^ 2 * (1 + x) * exp (-x))
    (eZ0 : Z0 = exp x / (1 + x)) :
    x ^ 2 / Z0 = Fx := by
  subst eZ0 eFx
  simp only [Real.exp_add, Real.exp_sub, Real.exp_neg]
  field_simp

end TwoStepsTowardsTheModifiedDebye
